import Mathlib

/-!
# Photoemission over a barrier: escape cone, band edge and direct transitions

Light excites electrons in an emitter, and some cross a flat interface into a collector. Bands are parabolic and isotropic, the excited electron has the same mass on both sides, the wavevector along the interface is conserved, and excited electrons move equally in all directions. B is the height of the barrier top above the bottom of the emitter band in which the excited electron moves. In the escape fraction (1 − √(B/x))/2, x is the electron's energy above that bottom; in (√x)³, x is the energy depth below the top of a filled band. For direct transitions, mc and mv are the conduction- and valence-band masses, Eg is the gap, q = ħ²k²/2 with wavevector k, and r = mv/(mc + mv). ET = Eg + B(1 + mc/mv) is the threshold photon energy, and d is the photon energy minus ET.
-/

open Real

namespace PhotoemissionOverABarrierEscapeCone

/-- The escape fraction (1 − √(B/x))/2 has the derivative 1/(4B) with respect to the electron energy x at the barrier top, x = B. -/
theorem escape_fraction_slope_at_barrier_top (B : ℝ) (hB : 0 < B) :
    deriv (fun x ↦ (1 - √(B / x)) / 2) B = 1 / (4 * B) := by
  have hder : HasDerivAt (fun x ↦ (1 - √(B / x)) / 2) _ B :=
    ((((hasDerivAt_const _ B).fun_div (hasDerivAt_id' _) (by positivity)).sqrt (by positivity)).const_sub 1).div_const 2
  rw [hder.deriv]
  field_simp
  ring

/-- The number of states within an energy x of the top of a parabolic band is proportional to (√x)³. The derivative of (√x)³ with respect to x is 3√x/2. -/
theorem deriv_state_count_below_band_top (x : ℝ) (hx : 0 < x) :
    deriv (fun x ↦ (√x) ^ 3) x = 3 * √x / 2 := by
  have hder : HasDerivAt (fun x ↦ (√x) ^ 3) _ x :=
    ((hasDerivAt_id' _).sqrt (by positivity)).fun_pow 3
  rw [hder.deriv]
  field_simp
  ring

/-- In a direct transition with photon energy Eg + q/mc + q/mv, the fraction r of the photon energy in excess of the gap equals the electron's kinetic energy q/mc. -/
theorem electron_share_of_excess_photon_energy (q mc mv Eg r : ℝ) (hq : 0 < q) (hmc : 0 < mc) (hmv : 0 < mv) (hEg : 0 < Eg)
    (er : r = mv / (mc + mv)) :
    r * (Eg + q / mc + q / mv - Eg) = q / mc := by
  subst er
  field_simp
  ring

/-- At a photon energy d above the threshold ET, the electron energy r(ET + d − Eg) lies above the barrier top B by r·d. -/
theorem direct_transition_energy_above_threshold (B mc mv Eg d ET r : ℝ) (hB : 0 < B) (hmc : 0 < mc) (hmv : 0 < mv) (hEg : 0 < Eg)
    (hd : 0 < d) (eET : ET = Eg + B * (1 + mc / mv)) (er : r = mv / (mc + mv)) :
    r * (ET + d - Eg) = B + r * d := by
  subst er eET
  field_simp
  ring

end PhotoemissionOverABarrierEscapeCone
